import Mathlib

/-!
# Phonon modes in second sound: drifting occupation, mode sums and dispersion

A phonon gas in a crystal carries a temperature wave along x. For a single mode, w = ħω is the phonon energy, p = ħqₓ > 0 its crystal momentum along x, th = k_BT the thermal energy and u the drift velocity along x; the Bose occupation is 1/(exp((w − p·u)/th) − 1).

The mode sums are written for three modes a, b, c. Ca, Cb, Cc are their positive heat capacities per unit volume, va, vb, vc their group velocities ∂ω/∂qₓ, and wa, wb, wc their ratios qₓ/ω. A3, B3 and D3 are the sums of C·v², C·v·w and C·w² over these modes.

For an isotropic branch with angular frequency ω(q) = √(lam·q² + w0²), q is the wave number, lam the positive coefficient of q², and w0 > 0 the angular frequency at q = 0.
-/

open Real

namespace PhononModesInSecondSoundDrifting

/-- The derivative of the drifting Bose occupation with respect to the drift velocity u, taken at u = 0, equals th·p/w times the derivative of the occupation without drift with respect to th. -/
theorem bose_drift_deriv_eq_mul_thermal_deriv (w p th : ℝ) (hw : 0 < w) (hp : 0 < p) (hth : 0 < th)
    (hne : exp ((w - p * 0) / th) - 1 ≠ 0) (hne1 : exp (w / th) - 1 ≠ 0) :
    deriv (fun u ↦ 1 / (exp ((w - p * u) / th) - 1)) 0 = th * p / w * deriv (fun th ↦ 1 / (exp (w / th) - 1)) th := by
  have hder1 : HasDerivAt (fun u ↦ 1 / (exp ((w - p * u) / th) - 1)) _ 0 :=
    (hasDerivAt_const _ 1).fun_div (((((hasDerivAt_id' _).const_mul p).const_sub w).div_const th).exp.sub_const 1) (by positivity)
  have hder2 : HasDerivAt (fun th ↦ 1 / (exp (w / th) - 1)) _ th :=
    (hasDerivAt_const _ 1).fun_div (((hasDerivAt_const _ w).fun_div (hasDerivAt_id' _) (by positivity)).exp.sub_const 1) hne1
  rw [hder1.deriv, hder2.deriv]
  grind

/-- For three modes, the sum of the squared remainders v − (B3/D3)·w, weighted by heat capacity, equals A3 − B3²/D3. -/
theorem weighted_sum_sq_remainder_eq (Ca Cb Cc va vb vc wa wb wc A3 B3 D3 : ℝ) (hCa : 0 < Ca) (hCb : 0 < Cb) (hCc : 0 < Cc)
    (hne : D3 ≠ 0) (eA3 : A3 = Ca * va ^ 2 + Cb * vb ^ 2 + Cc * vc ^ 2)
    (eB3 : B3 = Ca * va * wa + Cb * vb * wb + Cc * vc * wc)
    (eD3 : D3 = Ca * wa ^ 2 + Cb * wb ^ 2 + Cc * wc ^ 2) :
    Ca * (va - B3 / D3 * wa) ^ 2 + Cb * (vb - B3 / D3 * wb) ^ 2 + Cc * (vc - B3 / D3 * wc) ^ 2 = A3 - B3 ^ 2 / D3 := by
  subst eD3 eB3 eA3
  field_simp
  ring

/-- For three modes, A3·D3 − B3² equals the sum over the three pairs of modes of the product of their heat capacities and the square of the difference between the cross products of v and w, such as va·wb − vb·wa. -/
theorem mode_sums_mul_sub_sq_eq_sum_over_pairs (Ca Cb Cc va vb vc wa wb wc A3 B3 D3 : ℝ) (hCa : 0 < Ca) (hCb : 0 < Cb) (hCc : 0 < Cc)
    (eA3 : A3 = Ca * va ^ 2 + Cb * vb ^ 2 + Cc * vc ^ 2)
    (eB3 : B3 = Ca * va * wa + Cb * vb * wb + Cc * vc * wc)
    (eD3 : D3 = Ca * wa ^ 2 + Cb * wb ^ 2 + Cc * wc ^ 2) :
    A3 * D3 - B3 ^ 2 = Ca * Cb * (va * wb - vb * wa) ^ 2 + Ca * Cc * (va * wc - vc * wa) ^ 2 + Cb * Cc * (vb * wc - vc * wb) ^ 2 := by
  subst eD3 eB3 eA3
  ring

/-- For the branch ω(q) = √(lam·q² + w0²), the group velocity dω/dq times the angular frequency ω equals lam·q. -/
theorem group_velocity_mul_frequency_eq_lam_mul_wave_number (lam q w0 : ℝ) (hlam : 0 < lam) (hq : 0 < q) (hw0 : 0 < w0) :
    deriv (fun q ↦ √(lam * q ^ 2 + w0 ^ 2)) q * √(lam * q ^ 2 + w0 ^ 2) = lam * q := by
  have hder : HasDerivAt (fun q ↦ √(lam * q ^ 2 + w0 ^ 2)) _ q :=
    ((((hasDerivAt_id' _).fun_pow 2).const_mul lam).add_const (w0 ^ 2)).sqrt (by positivity)
  rw [hder.deriv]
  field_simp
  ring

end PhononModesInSecondSoundDrifting
